import Mathlib

/-!
# Curvature retained by two wafers bonded in a bent state

Two flat wafers of the same isotropic elastic material are each bent to spherical curvature K0 without in-plane force, bonded without slip, and released. Linear Kirchhoff plate theory applies. The lower wafer has thickness p, the upper q; height z is measured upward from the interface. At common curvature K (positive for a bowl) and mid-plane strains ea, eb, the strains (tension positive) are ea−K(z+p/2) in the lower wafer and eb−K(z−q/2) in the upper. The strain jump Jmp is upper minus lower strain at z=0. Bs is the biaxial modulus. Sa and Sb are the lower and upper wafers' spherical bending stiffnesses, Scs is the coupling stiffness from their opposite in-plane forces, and Ss is the stiffness of one plate of thickness p+q. Release leaves curvature fs·K0, where fs = Scs/Ss = 3pq/(p+q)² is the retained fraction. The thickness ratio p/q is t.
-/

open Real

namespace CurvatureRetainedByTwoWafersBonded

/-- With both wafers at curvature K0 and zero mid-plane strain, the strain jump across the interface is K0(p+q)/2. -/
theorem strain_jump_at_bonding (p q K0 : ℝ) (hp : 0 < p) (hq : 0 < q) (hK0 : 0 < K0) :
    0 - K0 * (0 - q / 2) - (0 - K0 * (0 + p / 2)) = K0 * (p + q) / 2 := by
  ring

/-- At common curvature K, the strain jump across the interface equals the difference of mid-plane strains eb − ea plus K times the distance (p+q)/2 between the mid-planes. -/
theorem strain_jump_from_midplane_strains_and_curvature (p q K ea eb Jmp : ℝ) (hp : 0 < p) (hq : 0 < q)
    (eJmp : Jmp = eb - K * (0 - q / 2) - (ea - K * (0 + p / 2))) :
    Jmp = eb - ea + K * (p + q) / 2 := by
  subst eJmp
  ring

/-- At any curvature K, the mid-plane strains −q(K0−K)/2 in the lower wafer and p(K0−K)/2 in the upper give the strain jump K0(p+q)/2, its value at bonding. -/
theorem midplane_strains_preserve_bonding_strain_jump (p q K0 K : ℝ) (hp : 0 < p) (hq : 0 < q) (hK0 : 0 < K0) :
    p * (K0 - K) / 2 - K * (0 - q / 2) - ((-q) * (K0 - K) / 2 - K * (0 + p / 2)) = K0 * (p + q) / 2 := by
  ring

/-- The bending stiffnesses of the two wafers and the coupling stiffness add up to Bs(p+q)³/12, the stiffness of a single plate of the total thickness. -/
theorem stiffnesses_sum_to_single_plate_stiffness (p q Bs Sa Sb Scs Ss : ℝ) (hp : 0 < p) (hq : 0 < q) (hBs : 0 < Bs)
    (eSa : Sa = Bs * p ^ 3 / 12) (eSb : Sb = Bs * q ^ 3 / 12)
    (eScs : Scs = Bs * p * q * (p + q) / 4) (eSs : Ss = Bs * (p + q) ^ 3 / 12) :
    Sa + Sb + Scs = Ss := by
  subst eSs eScs eSb eSa
  ring

/-- The retained fraction 3pq/(p+q)² equals (3/4)[1 − ((p−q)/(p+q))²]. -/
theorem retained_fraction_from_thickness_mismatch (p q fs : ℝ) (hp : 0 < p) (hq : 0 < q) (efs : fs = 3 * p * q / (p + q) ^ 2) :
    fs = 3 / 4 * (1 - ((p - q) / (p + q)) ^ 2) := by
  subst efs
  field_simp
  ring

/-- For wafers of equal thickness, the retained fraction is 3/4. -/
theorem retained_fraction_three_quarters_for_equal_thicknesses (p : ℝ) (hp : 0 < p) :
    3 * p * p / (p + p) ^ 2 = 3 / 4 := by
  field_simp
  ring

/-- When the lower wafer is t times as thick as the upper, the retained fraction is 3t/(1+t)², whatever the thickness q. -/
theorem retained_fraction_from_thickness_ratio (q t : ℝ) (hq : 0 < q) (ht : 0 < t) :
    3 * (t * q) * q / (t * q + q) ^ 2 = 3 * t / (1 + t) ^ 2 := by
  field_simp
  ring

/-- For two wafers of equal thickness p, a single plate of thickness 2p has four times the sum of their separate bending stiffnesses. -/
theorem stiffness_ratio_four_for_equal_thicknesses (p Bs : ℝ) (hp : 0 < p) (hBs : 0 < Bs) :
    Bs * (p + p) ^ 3 / 12 / (Bs * p ^ 3 / 12 + Bs * p ^ 3 / 12) = 4 := by
  field_simp
  ring

/-- The sum p·ea² + q·eb², which is the stretching energy per unit area divided by Bs, splits into two terms. One is p+q times the square of the thickness-weighted mean strain, and the other is pq/(p+q) times (eb − ea)². -/
theorem squared_midplane_strains_split_into_mean_and_difference (p q ea eb : ℝ) (hp : 0 < p) (hq : 0 < q) :
    p * ea ^ 2 + q * eb ^ 2 = (p * ea + q * eb) ^ 2 / (p + q) + p * q * (eb - ea) ^ 2 / (p + q) := by
  field_simp
  ring

/-- The factor 4p² − pq + q², which appears in the residual stress on the bonded face of the lower wafer, equals (q − p/2)² + 15p²/4. -/
theorem bonded_face_stress_factor_as_sum_of_squares (p q : ℝ) (hp : 0 < p) (hq : 0 < q) :
    4 * p ^ 2 - p * q + q ^ 2 = (q - p / 2) ^ 2 + 15 * p ^ 2 / 4 := by
  ring

end CurvatureRetainedByTwoWafersBonded
